import Mathlib

/-!
# Path overlap in a cell model of gate-oxide breakdown

A gate oxide has n ≥ 2 layers of y cells each, laterally periodic. Cells are independently defective with probability p. The oxide fails, with probability F, when some path of one cell per layer is wholly defective. Each step reaches one of z = s² cells below (s odd, gate at least 2s−1 cells wide).

The following are premises. For small p, W = −ln(1−F) = y·zⁿ⁻¹pⁿ[1−cn·p+O(p²)], where cn is the number of path pairs differing in exactly one layer, divided by the number of paths. The squared numbers of two-step routes, summed over lateral offsets, give g = z(2z+1)²/9. For p near 1, with u = 1/ln(1/(1−p)), W ≈ y/u − log n for z=9 (diagonal rule) and W ≈ y/u − y·log n for z=1 (column rule); log is the natural logarithm.
-/

open Real

namespace PathOverlapInACellModel

/-- The contribution z − 1 of the two end layers and the contribution (g − z²)/(2z²) of each of the n − 2 interior layers, with g = z(2z+1)²/9, add up to cn = (z − 1)[1 + (n − 2)(4z − 1)/(18z)]. -/
theorem overlap_coefficient_factored_form (n z cn : ℝ) (hn : 0 < n) (hz : 0 < z)
    (ecn : cn = (z - 1) * (1 + (n - 2) * (4 * z - 1) / (18 * z))) :
    z - 1 + (n - 2) * (z * (2 * z + 1) ^ 2 / 9 - z ^ 2) / (2 * z ^ 2) = cn := by
  subst ecn
  field_simp
  ring

/-- For the diagonal rule, z = 9, the expression for the overlap coefficient cn equals 8 + 140(n − 2)/81. -/
theorem overlap_coefficient_for_diagonal_rule (n : ℝ) (hn : 0 < n) :
    (9 - 1) * (1 + (n - 2) * (4 * 9 - 1) / (18 * 9)) = 8 + 140 * (n - 2) / 81 := by
  ring

/-- The ratio of the near-full-occupancy forms of W for the diagonal and column rules, written as (y − u·log n)/(y − y·u·log n), has derivative (1 − 1/y)·log n with respect to u at u = 0. -/
theorem diagonal_to_column_ratio_slope_at_full_occupancy (n y : ℝ) (hn : 0 < n) (hy : 0 < y) (hne : y - y * 0 * log n ≠ 0) :
    deriv (fun u ↦ (y - u * log n) / (y - y * u * log n)) 0 = (1 - 1 / y) * log n := by
  have hder : HasDerivAt (fun u ↦ (y - u * log n) / (y - y * u * log n)) _ 0 :=
    (((hasDerivAt_id' _).mul_const (log n)).const_sub y).fun_div ((((hasDerivAt_id' _).const_mul y).mul_const (log n)).const_sub y) (by positivity)
  rw [hder.deriv]
  field_simp
  ring

/-- Expanded in powers of the number z of choices per step, the overlap coefficient is exactly cn = (2n + 5)z/9 − (5n + 8)/18 + (n − 2)/(18z). -/
theorem overlap_coefficient_in_powers_of_step_choices (n z cn : ℝ) (hn : 0 < n) (hz : 0 < z)
    (ecn : cn = (z - 1) * (1 + (n - 2) * (4 * z - 1) / (18 * z))) :
    cn = (2 * n + 5) * z / 9 - (5 * n + 8) / 18 + (n - 2) / (18 * z) := by
  subst ecn
  field_simp
  ring

end PathOverlapInACellModel
